import Mathlib

/-!
# Crossing field of adjacent linear Stark manifolds in a hydrogen-like atom

A nonrelativistic, spinless particle of charge −e is bound by the Coulomb attraction of a charge +Ze in a uniform static electric field F. Energies and fields are in atomic units, scaled for the reduced mass and the permittivity of the medium. The levels to first order in F are taken as given: in the shell with principal quantum number n they are −Z²/(2n²) + 3nkF/(2Z), where the integer k runs from −(n−1) to n−1. The highest level of shell n has k = n−1, and the lowest level of shell n+1 has k = −n.

In the theorems, Z is the charge number and s is the principal quantum number n of the lower shell, both treated as positive reals. Fsym is the field strength Z³(2s+1)/(6s⁴(s+1)²), given by this formula as a hypothesis. The Inglis–Teller field is Z³/(3s⁵).
-/

open Real

namespace CrossingFieldOfAdjacentLinearStark

/-- At the field Fsym = Z³(2s+1)/(6s⁴(s+1)²), the highest first-order Stark level of shell s and the lowest first-order Stark level of shell s+1 have the same energy. -/
theorem adjacent_shell_first_order_levels_meet_at_crossing_field (Z s Fsym : ℝ) (hZ : 0 < Z) (hs : 0 < s)
    (eFsym : Fsym = Z ^ 3 * (2 * s + 1) / (6 * s ^ 4 * (s + 1) ^ 2)) :
    (-Z ^ 2) / (2 * s ^ 2) + 3 * s * (s - 1) * Fsym / (2 * Z) = (-Z ^ 2) / (2 * (s + 1) ^ 2) - 3 * (s + 1) * s * Fsym / (2 * Z) := by
  subst eFsym
  field_simp
  ring

/-- The crossing field Fsym equals the Inglis–Teller field Z³/(3s⁵) multiplied by the factor 1 − (3s+2)/(2(s+1)²). -/
theorem crossing_field_eq_inglis_teller_field_mul_correction (Z s Fsym : ℝ) (hZ : 0 < Z) (hs : 0 < s)
    (eFsym : Fsym = Z ^ 3 * (2 * s + 1) / (6 * s ^ 4 * (s + 1) ^ 2)) :
    Fsym = Z ^ 3 / (3 * s ^ 5) * (1 - (3 * s + 2) / (2 * (s + 1) ^ 2)) := by
  subst eFsym
  field_simp
  ring

end CrossingFieldOfAdjacentLinearStark
